import Mathlib

/-!
# Sextet polynomials of zigzag benzenoid chains up to picene

Picene is a zigzag chain of five fused hexagons H₁,…,H₅; Gⱼ is the chain of the first j. A set of hexagons, possibly empty, is resonant if they are pairwise disjoint and deleting their vertices leaves a skeleton with a Kekulé structure (perfect matching). The weighted sextet polynomial sums, over all resonant sets, the product of their hexagons' weights. Here x1,…,x5 are the positive weights of H₁,…,H₅, and w1,…,w5 are the values of the weighted polynomials of G₁,…,G₅. With all weights equal to x one gets the ordinary sextet polynomial, whose values for G₁,…,G₄ are b1,…,b4.

The theorems take as hypotheses the recursion for adding one hexagon to this chain: w1 = 1 + x1, w2 = w1 + x2, and wⱼ = wⱼ₋₁ + xⱼ·wⱼ₋₂ for j = 3, 4, 5, and likewise for the bⱼ with all weights x.
-/

open Real

namespace SextetPolynomialsOfZigzagBenzenoidChains

/-- The recursion gives 1 + 2x as the sextet polynomial of the chain of two hexagons. -/
theorem sextet_polynomial_two_ring_chain (x b1 b2 : ℝ) (hx : 0 < x) (eb1 : b1 = 1 + x) (eb2 : b2 = b1 + x) :
    b2 = 1 + 2 * x := by
  subst eb2 eb1
  ring

/-- The recursion gives 1 + 3x + x² as the sextet polynomial of the zigzag chain of three hexagons. -/
theorem sextet_polynomial_three_ring_zigzag (x b1 b2 b3 : ℝ) (hx : 0 < x) (eb1 : b1 = 1 + x) (eb2 : b2 = b1 + x)
    (eb3 : b3 = b2 + x * b1) :
    b3 = 1 + 3 * x + x ^ 2 := by
  subst eb3 eb2 eb1
  ring

/-- The recursion gives 1 + 4x + 3x² as the sextet polynomial of the zigzag chain of four hexagons. -/
theorem sextet_polynomial_four_ring_zigzag (x b1 b2 b3 b4 : ℝ) (hx : 0 < x) (eb1 : b1 = 1 + x) (eb2 : b2 = b1 + x)
    (eb3 : b3 = b2 + x * b1) (eb4 : b4 = b3 + x * b2) :
    b4 = 1 + 4 * x + 3 * x ^ 2 := by
  subst eb4 eb3 eb2 eb1
  ring

/-- The recursion gives the weighted sextet polynomial of picene as a sum of 13 monomials: 1, the five single weights, the products for the six pairs of non-adjacent hexagons, and x1·x3·x5. -/
theorem weighted_sextet_polynomial_picene (x1 x2 x3 x4 x5 w1 w2 w3 w4 w5 : ℝ) (hx1 : 0 < x1) (hx2 : 0 < x2) (hx3 : 0 < x3)
    (hx4 : 0 < x4) (hx5 : 0 < x5) (ew1 : w1 = 1 + x1) (ew2 : w2 = w1 + x2)
    (ew3 : w3 = w2 + x3 * w1) (ew4 : w4 = w3 + x4 * w2) (ew5 : w5 = w4 + x5 * w3) :
    w5 = 1 + x1 + x2 + x3 + x4 + x5 + x1 * x3 + x1 * x4 + x1 * x5 + x2 * x4 + x2 * x5 + x3 * x5 + x1 * x3 * x5 := by
  subst ew5 ew4 ew3 ew2 ew1
  ring

end SextetPolynomialsOfZigzagBenzenoidChains
